import Mathlib

/-!
# Electron heating at the drain of a silicon transistor: free flights and the lucky-electron factor

Electrons are accelerated towards the drain of a model n-channel silicon transistor. The channel field decays exponentially away from the drain with decay length L, and the channel is taken as infinitely long, so the peak field is v/L, where v is the voltage drop along the channel. The mean free path w is constant, and each collision leaves the electron at rest. The chance of no collision over the last distance s before the drain is S(s) = exp(−s/w).

The symbol g is the required kinetic energy divided by the elementary charge, a voltage. The lucky-electron factor P∞ estimates the chance of gaining this energy by assuming the peak field throughout the flight. It equals exp(−gL/(wv)), so ln P∞ = −(L/w)·g/v. The theorems differentiate the expressions for S and ln P∞.
-/

open Real

namespace ElectronHeatingAtTheDrainOf

/-- For positive distance s and mean free path w, the collision-free chance S(s) = exp(−s/w) satisfies dS/ds = −S/w. -/
theorem collision_free_chance_deriv_distance (s w : ℝ) (hs : 0 < s) (hw : 0 < w) :
    deriv (fun s ↦ exp ((-s) / w)) s = (-exp ((-s) / w)) / w := by
  have hder : HasDerivAt (fun s ↦ exp ((-s) / w)) _ s :=
    ((hasDerivAt_id' _).fun_neg.div_const w).exp
  rw [hder.deriv]
  ring

/-- For positive L, w, g and v, the derivative of ln P∞ = −(L/w)·g/v with respect to the channel drop v, at fixed L, w and g, is (L/w)·g/v². -/
theorem log_lucky_electron_factor_deriv_channel_drop (L w g v : ℝ) (hL : 0 < L) (hw : 0 < w) (hg : 0 < g) (hv : 0 < v) :
    deriv (fun v ↦ (-(L / w)) * g / v) v = L / w * g / v ^ 2 := by
  have hder : HasDerivAt (fun v ↦ (-(L / w)) * g / v) _ v :=
    (hasDerivAt_const _ ((-(L / w)) * g)).fun_div (hasDerivAt_id' _) (by positivity)
  rw [hder.deriv]
  ring

end ElectronHeatingAtTheDrainOf
